import Mathlib

/-!
# Oxide growth on 4H-SiC: zero initial thickness and sensitivity to the second reading

An oxide grows on the C-face of 4H-SiC at constant temperature and oxidant pressure, starting from zero thickness. Its thickness X is assumed to obey dX/dt = r + g exp(−X/lam), where r is the growth rate of the late linear branch, g is the additional rate at zero thickness, and lam is the decay length.

Two thickness readings, y1 and y2, are taken at times τ and 2τ after the start. Their scaled exponentials are v1 = exp(y1/lam) and v2 = exp(y2/lam). The ratio qs = (v2 − v1)/(v1 − 1) is the value of exp(rτ/lam) inferred from the readings, and (v1 − 1)/(qs − 1) is the inferred value of 1 + g/r.
-/

open Real

namespace OxideGrowthOnHSicZero

/-- The closed-form expression for the oxide thickness, lam · ln[(1 + g/r) exp(r·time/lam) − g/r], is zero at time zero. -/
theorem oxide_thickness_zero_at_start (lam r g : ℝ) (hlam : 0 < lam) (hr : 0 < r) (hg : 0 < g) :
    lam * log ((1 + g / r) * exp (r * 0 / lam) - g / r) = 0 := by
  norm_num

/-- The logarithm of the value of 1 + g/r inferred from the two readings has the derivative −v2/(lam (v1 − 1)(qs − 1)) with respect to the second reading y2, at fixed y1 and lam. -/
theorem deriv_log_inferred_rate_ratio_wrt_second_reading (lam y1 y2 v1 v2 qs : ℝ) (hlam : 0 < lam) (hy1 : 0 < y1) (hy2 : 0 < y2)
    (hne : v1 - 1 ≠ 0)
    (hne1 : (exp (y2 / lam) - exp (y1 / lam)) / (exp (y1 / lam) - 1) - 1 ≠ 0)
    (hne2 : exp (y1 / lam) - 1 ≠ 0) (hne3 : lam * (v1 - 1) * (qs - 1) ≠ 0)
    (ev1 : v1 = exp (y1 / lam)) (ev2 : v2 = exp (y2 / lam)) (eqs : qs = (v2 - v1) / (v1 - 1)) :
    deriv (fun y2 ↦ log ((exp (y1 / lam) - 1) / ((exp (y2 / lam) - exp (y1 / lam)) / (exp (y1 / lam) - 1) - 1))) y2 = (-v2) / (lam * (v1 - 1) * (qs - 1)) := by
  subst eqs ev2 ev1
  have hder : HasDerivAt (fun y2 ↦ log ((exp (y1 / lam) - 1) / ((exp (y2 / lam) - exp (y1 / lam)) / (exp (y1 / lam) - 1) - 1))) _ y2 :=
    ((hasDerivAt_const _ (exp (y1 / lam) - 1)).fun_div (((((hasDerivAt_id' _).div_const lam).exp.sub_const (exp (y1 / lam))).div_const (exp (y1 / lam) - 1)).sub_const 1) hne1).log (by positivity)
  rw [hder.deriv]
  field_simp
  ring

end OxideGrowthOnHSicZero
